import Mathlib

/-!
# Equivalent interface charge of a charge sheet buried by reoxidation

A sheet of fixed charge Q per area lies in a planar, laterally uniform oxide between a gate and silicon, with no other oxide charge. The old oxide, of thickness a, separates the gate from the sheet. The new oxide, of thickness b, grown by reoxidation, separates the sheet from the silicon. Either both layers have permittivity es, or the old oxide has permittivity es1 and the new oxide es2. All thicknesses and permittivities are positive.

The layers act as capacitors. Their capacitances per area are C₁ = es/a (or es1/a) for the old oxide and C₂ = es/b (or es2/b) for the new. By Gauss's law, the silicon responds as if the sheet were replaced by an equivalent charge Q·C₂/(C₁ + C₂) at the oxide–silicon interface. The theorems rewrite the fraction C₂/(C₁ + C₂) algebraically.
-/

open Real

namespace EquivalentInterfaceChargeOfACharge

/-- When both layers have the same permittivity, the capacitance fraction C₂/(C₁ + C₂) equals the old oxide's share of the total thickness, a/(a + b). -/
theorem capacitance_fraction_eq_thickness_fraction (a b es : ℝ) (ha : 0 < a) (hb : 0 < b) (hes : 0 < es) :
    es / b / (es / a + es / b) = a / (a + b) := by
  field_simp
  ring

/-- When the old and new oxides have permittivities es1 and es2, the capacitance fraction C₂/(C₁ + C₂) equals the old oxide's thickness over permittivity, a/es1, divided by the sum a/es1 + b/es2 for both layers. -/
theorem capacitance_fraction_eq_thickness_over_permittivity_fraction (a b es1 es2 : ℝ) (ha : 0 < a) (hb : 0 < b) (hes1 : 0 < es1) (hes2 : 0 < es2) :
    es2 / b / (es1 / a + es2 / b) = a / es1 / (a / es1 + b / es2) := by
  field_simp
  ring

end EquivalentInterfaceChargeOfACharge
